import Mathlib

/-!
# Langmuir coverage of a surface by a trimethylaluminium pulse

Trimethylaluminium, an ideal gas of molecular mass m at constant pressure p and temperature T, strikes a model hydroxylated SiO₂ surface with flux J = p/√(2πmkT), k being Boltzmann's constant. Each site binds one molecule irreversibly. Molecules stick with probability s₀(1 − θ), where the coverage θ is the occupied fraction of sites, initially zero.

Ns is the number of sites per unit area, ts the exposure time and tau = Ns/(s₀J) the filling time constant, so the site balance reads dθ/d(ts) = (1 − θ)/tau. Dose = s₀·J·ts is the number of incident molecules per unit area multiplied by s₀. The dimensionless exposure x = ts/tau = Dose/Ns gives θ = 1 − exp(−x), and the uptake per unit area is Ns·θ. For activated sticking, s₀ ∝ exp(−Es/w), with barrier Es and thermal energy w = kT. All theorem variables are positive.
-/

open Real

namespace LangmuirCoverageOfASurfaceBy

/-- The coverage θ = 1 − exp(−ts/tau) satisfies the site balance dθ/d(ts) = (1 − θ)/tau. -/
theorem langmuir_coverage_satisfies_site_balance (ts tau : ℝ) (hts : 0 < ts) (htau : 0 < tau) :
    deriv (fun ts ↦ 1 - exp ((-ts) / tau)) ts = (1 - (1 - exp ((-ts) / tau))) / tau := by
  have hder : HasDerivAt (fun ts ↦ 1 - exp ((-ts) / tau)) _ ts :=
    ((hasDerivAt_id' _).fun_neg.div_const tau).exp.const_sub 1
  rw [hder.deriv]
  ring

/-- For θ = 1 − exp(−x), the response of the coverage to the logarithm of the exposure, x·dθ/dx, equals x·exp(−x). -/
theorem coverage_sensitivity_to_log_exposure (x : ℝ) (hx : 0 < x) :
    x * deriv (fun x ↦ 1 - exp (-x)) x = x * exp (-x) := by
  have hder : HasDerivAt (fun x ↦ 1 - exp (-x)) _ x :=
    (hasDerivAt_id' _).fun_neg.exp.const_sub 1
  rw [hder.deriv]
  ring

/-- The factor exp(−Es/w)/√w, which carries the temperature dependence of the exposure for activated sticking at fixed pressure, has logarithmic slope Es/w − 1/2: this is w times the derivative of its logarithm with respect to w. -/
theorem activated_exposure_log_slope_in_temperature (w Es : ℝ) (hw : 0 < w) (hEs : 0 < Es) :
    w * deriv (fun w ↦ log (exp ((-Es) / w) / √w)) w = Es / w - 1 / 2 := by
  have hder : HasDerivAt (fun w ↦ log (exp ((-Es) / w) / √w)) _ w :=
    (((hasDerivAt_const _ (-Es)).fun_div (hasDerivAt_id' _) (by positivity)).exp.fun_div ((hasDerivAt_id' _).sqrt (by positivity)) (by positivity)).log (by positivity)
  rw [hder.deriv]
  field_simp
  rw [Real.sq_sqrt (by positivity)]
  ring

/-- At fixed Dose, the derivative of the uptake Ns·(1 − exp(−Dose/Ns)) with respect to the site density Ns is 1 − (1 + Dose/Ns)·exp(−Dose/Ns). -/
theorem uptake_derivative_in_site_density (Ns Dose : ℝ) (hNs : 0 < Ns) (hDose : 0 < Dose) :
    deriv (fun Ns ↦ Ns * (1 - exp ((-Dose) / Ns))) Ns = 1 - (1 + Dose / Ns) * exp ((-Dose) / Ns) := by
  have hder : HasDerivAt (fun Ns ↦ Ns * (1 - exp ((-Dose) / Ns))) _ Ns :=
    (hasDerivAt_id' _).fun_mul (((hasDerivAt_const _ (-Dose)).fun_div (hasDerivAt_id' _) (by positivity)).exp.const_sub 1)
  rw [hder.deriv]
  field_simp
  ring

end LangmuirCoverageOfASurfaceBy
